import Mathlib

/-!
# Abrikosov vortex lattice: algebraic steps for the quartic average and the free energy

A superconductor in uniform induction B has its order parameter ψ in the lowest Landau level, on a lattice with one flux quantum Φ₀ per cell. Lengths are in units of ℓ = √(Φ₀/(2πB)). With primitive vectors (L,0) and (Lu,Lv) in the (x,y) plane and k = 2π/L,

ψ = Σₙ exp[iπun² + iknx − (y+kn)²/2].

Terms of |ψ|⁴ that survive averaging over x have indices n, n+p+q in the two factors ψ and n+p, n+q in the two factors ψ*. These indices are integers; the theorems take n, p, q as positive reals.

The cell-averaged Ginzburg–Landau free energy density is

f = −ep·⟨|ψ|²⟩ + (gg/2)·bb·⟨|ψ|²⟩².

Here bb = ⟨|ψ|⁴⟩/⟨|ψ|²⟩² is the Abrikosov parameter and ep = −α−ħ²/(2m*ℓ²), with pair mass m*; α and gg/2 are the coefficients of |ψ|² and |ψ|⁴ in the local free energy density.
-/

open Real

namespace AbrikosovVortexLatticeAlgebraicStepsFor

/-- For positive n, p, q, the combination n² + (n+p+q)² − (n+p)² − (n+q)², which multiplies πu in the phase of a term of |ψ|⁴, equals 2pq. -/
theorem quartic_term_phase_identity (n p q : ℝ) (hn : 0 < n) (hp : 0 < p) (hq : 0 < q) :
    n ^ 2 + (n + p + q) ^ 2 - (n + p) ^ 2 - (n + q) ^ 2 = 2 * p * q := by
  ring

/-- For positive y, k, n, p, q, half the sum of (y+kj)² over the four indices j = n, n+p+q, n+p, n+q, which is minus the Gaussian exponent of a term of |ψ|⁴, equals 2[y + k(n + (p+q)/2)]² + k²(p²+q²)/2. -/
theorem quartic_term_gaussian_exponent_complete_square (y k n p q : ℝ) (hy : 0 < y) (hk : 0 < k) (hn : 0 < n) (hp : 0 < p) (hq : 0 < q) :
    ((y + k * n) ^ 2 + (y + k * (n + p + q)) ^ 2 + (y + k * (n + p)) ^ 2 + (y + k * (n + q)) ^ 2) / 2 = 2 * (y + k * (n + (p + q) / 2)) ^ 2 + k ^ 2 * (p ^ 2 + q ^ 2) / 2 := by
  ring

/-- For positive ep, gg and bb, the averaged free energy density f at ⟨|ψ|²⟩ = ep/(gg·bb) equals −ep²/(2·gg·bb). -/
theorem free_energy_at_mean_density_ep_div_gg_bb (ep gg bb : ℝ) (hep : 0 < ep) (hgg : 0 < gg) (hbb : 0 < bb) :
    (-ep) * (ep / (gg * bb)) + gg * bb * (ep / (gg * bb)) ^ 2 / 2 = (-ep ^ 2) / (2 * gg * bb) := by
  field_simp
  ring

end AbrikosovVortexLatticeAlgebraicStepsFor
